import Mathlib

/-!
# Stoney's formula and the biaxial moduli of cubic (001) and (111) wafers

A thin, free, linearly elastic cubic wafer, cut along (001) or (111), carries a bonded isotropic film with equibiaxial mismatch strain emis. Wafer and film have biaxial moduli Ma, Mb and thicknesses ha, hb; mm = Mb/Ma, et = hb/ha. Force and moment balance give the curvature ka (positive when the film side is concave) and mean film stress sfa, with common denominator Del or Dab. For a thin film with force per unit length ff, the wafer stress at height z above its mid-plane (film on top) is −(ff/ha)(1 + 6z/ha), tension positive. The Voigt compliances s₁₁, s₁₂, s₄₄ are p11, p12, p44; Sa measures their anisotropy. The reciprocal biaxial moduli are p11 + p12 for (001) and (4·p11 + 8·p12 + p44)/6 for (111). These formulas are taken as given. Ey and nuy are an isotropic wafer's Young's modulus and Poisson's ratio.
-/

open Real

namespace StoneySFormulaAndTheBiaxial

/-- The factor 1 + mm·et + 3·mm·et·(1 + et)²/(1 + mm·et³) converts the mean film stress into the film modulus times the mismatch strain. Its numerator over the denominator 1 + mm·et³ expands to Del = 1 + 4·mm·et + 6·mm·et² + 4·mm·et³ + mm²·et⁴. -/
theorem mismatch_factor_numerator_expansion (et mm Del : ℝ) (het : 0 < et) (hmm : 0 < mm)
    (eDel : Del = 1 + 4 * mm * et + 6 * mm * et ^ 2 + 4 * mm * et ^ 3 + mm ^ 2 * et ^ 4) :
    (1 + mm * et) * (1 + mm * et ^ 3) + 3 * mm * et * (1 + et) ^ 2 = Del := by
  subst eDel
  ring

/-- Given the expressions for the curvature and the mean film stress in terms of a positive mismatch strain, the curvature equals the Stoney value 6·sfa·hb/(Ma·ha²) times the finite-thickness factor (1 + hb/ha)/(1 + (Mb/Ma)(hb/ha)³). -/
theorem curvature_in_terms_of_mean_film_stress (Ma Mb ha hb emis Dab ka sfa : ℝ) (hMa : 0 < Ma) (hMb : 0 < Mb) (hha : 0 < ha)
    (hhb : 0 < hb) (hemis : 0 < emis)
    (eDab : Dab = 1 + 4 * (Mb / Ma) * (hb / ha) + 6 * (Mb / Ma) * (hb / ha) ^ 2 + 4 * (Mb / Ma) * (hb / ha) ^ 3 + (Mb / Ma) ^ 2 * (hb / ha) ^ 4)
    (eka : ka = 6 * Mb * emis * hb / (Ma * ha ^ 2) * (1 + hb / ha) / Dab)
    (esfa : sfa = Mb * emis * (1 + Mb / Ma * (hb / ha) ^ 3) / Dab) :
    ka = 6 * sfa * hb / (Ma * ha ^ 2) * (1 + hb / ha) / (1 + Mb / Ma * (hb / ha) ^ 3) := by
  subst esfa eka eDab
  field_simp

/-- With the isotropic compliances s₁₁ = 1/Ey and s₁₂ = −nuy/Ey, for positive Ey and nuy with nuy ≠ 1, the (001) biaxial modulus 1/(s₁₁ + s₁₂) reduces to Ey/(1 − nuy). -/
theorem modulus_001_isotropic_case (Ey nuy : ℝ) (hEy : 0 < Ey) (hnuy : 0 < nuy) (hne : 1 / Ey + (-nuy) / Ey ≠ 0)
    (hne1 : 1 - nuy ≠ 0) :
    1 / (1 / Ey + (-nuy) / Ey) = Ey / (1 - nuy) := by
  grind

/-- With the isotropic compliances s₁₁ = 1/Ey, s₁₂ = −nuy/Ey and s₄₄ = 2(1 + nuy)/Ey, for positive Ey and nuy with nuy ≠ 1, the (111) biaxial modulus 6/(4s₁₁ + 8s₁₂ + s₄₄) reduces to Ey/(1 − nuy). -/
theorem modulus_111_isotropic_case (Ey nuy : ℝ) (hEy : 0 < Ey) (hnuy : 0 < nuy)
    (hne : 4 * (1 / Ey) + 8 * ((-nuy) / Ey) + 2 * (1 + nuy) / Ey ≠ 0) (hne1 : 1 - nuy ≠ 0) :
    6 / (4 * (1 / Ey) + 8 * ((-nuy) / Ey) + 2 * (1 + nuy) / Ey) = Ey / (1 - nuy) := by
  grind

/-- Under a thin tensile film, the wafer stress at the interface, z = ha/2, equals −4·ff/ha. -/
theorem wafer_stress_at_interface (ha ff : ℝ) (hha : 0 < ha) (hff : 0 < ff) :
    (-ff) / ha * (1 + 6 * (ha / 2) / ha) = (-4) * ff / ha := by
  field_simp
  ring

/-- Under a thin tensile film, the wafer stress at the back face, z = −ha/2, equals 2·ff/ha. -/
theorem wafer_stress_at_back_face (ha ff : ℝ) (hha : 0 < ha) (hff : 0 < ff) :
    (-ff) / ha * (1 + 6 * ((-ha) / 2) / ha) = 2 * ff / ha := by
  field_simp
  ring

/-- Under a thin tensile film, the wafer stress is zero at z = −ha/6, two thirds of the wafer thickness below the interface. -/
theorem wafer_stress_vanishes_at_two_thirds_depth (ha ff : ℝ) (hha : 0 < ha) (hff : 0 < ff) :
    (-ff) / ha * (1 + 6 * ((-ha) / 6) / ha) = 0 := by
  field_simp
  ring

/-- For positive p11 and p12, the reciprocal (001) biaxial modulus is the sum of the hydrostatic term 2(p11 + 2·p12)/3 and the term (p11 − p12)/3. -/
theorem reciprocal_modulus_001_decomposition (p11 p12 : ℝ) (hp11 : 0 < p11) (hp12 : 0 < p12) :
    p11 + p12 = 2 * (p11 + 2 * p12) / 3 + (p11 - p12) / 3 := by
  ring

/-- For positive p11, p12 and p44, the reciprocal (111) biaxial modulus is the sum of the hydrostatic term 2(p11 + 2·p12)/3 and the shear term p44/6. -/
theorem reciprocal_modulus_111_decomposition (p11 p12 p44 : ℝ) (hp11 : 0 < p11) (hp12 : 0 < p12) (hp44 : 0 < p44) :
    (4 * p11 + 8 * p12 + p44) / 6 = 2 * (p11 + 2 * p12) / 3 + p44 / 6 := by
  ring

/-- For positive p11, p12 and p44, the reciprocal (001) biaxial modulus minus the reciprocal (111) biaxial modulus equals one third of the anisotropy Sa = p11 − p12 − p44/2. -/
theorem reciprocal_moduli_differ_by_third_of_anisotropy (p11 p12 p44 Sa : ℝ) (hp11 : 0 < p11) (hp12 : 0 < p12) (hp44 : 0 < p44)
    (eSa : Sa = p11 - p12 - p44 / 2) :
    p11 + p12 - (4 * p11 + 8 * p12 + p44) / 6 = Sa / 3 := by
  subst eSa
  ring

end StoneySFormulaAndTheBiaxial
